import Mathlib

/-!
# Atomic mass in harmonic lattice vibrations: free energy and mode weights

Atoms vibrate harmonically with fixed force constants, in units where ħ and the Boltzmann constant are 1.

The first theorem concerns one vibrational mode of a crystal whose atoms all have mass m. Its frequency is w/√m, with w independent of m, t is the temperature, and Fone is the free energy of the mode.

The second concerns two atoms, of masses m and 1, moving along a line between fixed walls. Three springs of force constant 1 join wall, atom, atom and wall. lam1 and lam2 are the larger and the smaller squared mode frequency. w1 and w2 are the weights of the atom of mass m in these modes, that is, the squares of its components in the normalised eigenvectors of the dynamical matrix.
-/

open Real

namespace AtomicMassInHarmonicLatticeVibrations

/-- For one harmonic mode with frequency w/√m, m times the derivative of the free energy with respect to m equals half of the following difference: t times its derivative with respect to t, minus the free energy itself. -/
theorem mode_free_energy_mass_temperature_relation (w m t Fone : ℝ) (hw : 0 < w) (hm : 0 < m) (ht : 0 < t)
    (eFone : Fone = t * log (2 * sinh (w / (2 * t * √m)))) :
    m * deriv (fun m ↦ t * log (2 * sinh (w / (2 * t * √m)))) m = (t * deriv (fun t ↦ t * log (2 * sinh (w / (2 * t * √m)))) t - Fone) / 2 := by
  subst eFone
  have hder1 : HasDerivAt (fun m ↦ t * log (2 * sinh (w / (2 * t * √m)))) _ m :=
    ((((hasDerivAt_const _ w).fun_div (((hasDerivAt_id' _).sqrt (by positivity)).const_mul (2 * t)) (by positivity)).sinh.const_mul 2).log (by positivity)).const_mul t
  have hder2 : HasDerivAt (fun t ↦ t * log (2 * sinh (w / (2 * t * √m)))) _ t :=
    (hasDerivAt_id' _).fun_mul ((((hasDerivAt_const _ w).fun_div (((hasDerivAt_id' _).const_mul 2).mul_const (√m)) (by positivity)).sinh.const_mul 2).log (by positivity))
  rw [hder1.deriv, hder2.deriv]
  field_simp
  rw [Real.sq_sqrt (by positivity)]
  ring

/-- The squared frequencies of the two modes, weighted by the share of the atom of mass m in each, add up to 2/m. -/
theorem weighted_sum_of_squared_frequencies_eq_two_div_mass (m lam1 lam2 w1 w2 : ℝ) (hm : 0 < m) (hne : lam1 - lam2 ≠ 0) (hne1 : lam2 - lam1 ≠ 0)
    (elam1 : lam1 = 1 + 1 / m + √(1 - 1 / m + 1 / m ^ 2))
    (elam2 : lam2 = 1 + 1 / m - √(1 - 1 / m + 1 / m ^ 2))
    (ew1 : w1 = (lam1 - 2) / (lam1 - lam2)) (ew2 : w2 = (lam2 - 2) / (lam2 - lam1)) :
    w1 * lam1 + w2 * lam2 = 2 / m := by
  subst ew2 ew1 elam2 elam1
  grind

end AtomicMassInHarmonicLatticeVibrations
